import Mathlib

/-!
# Vacancy loss to sinks and by pairing in a quenched gold film

A quenched gold film holds evenly spread single vacancies, n0 per volume at time zero. At constant temperature they vanish at sinks, which neither fill up nor emit vacancies, or pair into divacancies, which neither break up nor capture single vacancies. Each vacancy is lost to sinks with probability k1 per time. At density nsol, pairing removes k2·nsol² single vacancies per volume and time; nsol is the density at time t given by the decay law.

For pairing, vacancies diffuse independently, each with diffusion coefficient Ds, and combine at the capture radius Rc. Around one chosen vacancy, the density of the others at distance r is taken as steady, zero at Rc and equal to n far away. Sinks and other pairings do not alter this profile.
-/

open Real

namespace VacancyLossToSinksAndBy

/-- The decay law k1·n0·exp(−k1·t)/(k1 + k2·n0·(1 − exp(−k1·t))) satisfies the rate equation for single vacancies: its rate of decrease at time t is the sum of the sink loss k1·nsol and the pairing loss k2·nsol². -/
theorem decay_law_satisfies_rate_equation (t k1 k2 n0 nsol : ℝ) (ht : 0 < t) (hk1 : 0 < k1) (hk2 : 0 < k2) (hn0 : 0 < n0)
    (hne : k1 + k2 * n0 * (1 - exp ((-k1) * t)) ≠ 0)
    (ensol : nsol = k1 * n0 * exp ((-k1) * t) / (k1 + k2 * n0 * (1 - exp ((-k1) * t)))) :
    -deriv (fun t ↦ k1 * n0 * exp ((-k1) * t) / (k1 + k2 * n0 * (1 - exp ((-k1) * t)))) t = k1 * nsol + k2 * nsol ^ 2 := by
  subst ensol
  have hder : HasDerivAt (fun t ↦ k1 * n0 * exp ((-k1) * t) / (k1 + k2 * n0 * (1 - exp ((-k1) * t)))) _ t :=
    (((hasDerivAt_id' _).const_mul (-k1)).exp.const_mul (k1 * n0)).fun_div (((((hasDerivAt_id' _).const_mul (-k1)).exp.const_sub 1).const_mul (k2 * n0)).const_add k1) hne
  rw [hder.deriv]
  field_simp
  ring

/-- For the density profile n·(1 − Rc/r) and the relative diffusion coefficient 2·Ds, the diffusive inflow of vacancies through a sphere of radius r around the chosen vacancy is 8π·Rc·Ds·n, whatever the radius. -/
theorem vacancy_inflow_from_steady_profile (r Rc Ds n : ℝ) (hr : 0 < r) (hRc : 0 < Rc) (hDs : 0 < Ds) (hn : 0 < n) :
    4 * π * r ^ 2 * 2 * Ds * deriv (fun r ↦ n * (1 - Rc / r)) r = 8 * π * Rc * Ds * n := by
  have hder : HasDerivAt (fun r ↦ n * (1 - Rc / r)) _ r :=
    (((hasDerivAt_const _ Rc).fun_div (hasDerivAt_id' _) (by positivity)).const_sub 1).const_mul n
  rw [hder.deriv]
  field_simp
  ring

end VacancyLossToSinksAndBy
